import Mathlib

/-!
# Distance of a solder joint from the neutral point of a square array

A package is attached to a board by a full square array of solder joints at the points (ip, jp), where p is the pitch and the integers i and j run from −M to M, with M ≥ 1. Package and board expand uniformly and do not move relative to each other at the centre, the neutral point. A joint's shear strain range in a temperature cycle is therefore proportional to its distance L from that point. A corner joint lies at L_c = √2·Mp.

In the theorems, x = (M − |i|)/M and y = (M − |j|)/M are a joint's inward offsets from the nearest corner along the two edge directions, as fractions of the half-width Mp. The squared distance ratio is then r² = (L/L_c)² = ((1 − x)² + (1 − y)²)/2. Both theorems are algebraic identities for this expression, stated for positive x and y.
-/

open Real

namespace DistanceOfASolderJointFrom

/-- For positive offsets x and y from the corner, the squared distance ratio ((1 − x)² + (1 − y)²)/2 equals 1 − (x + y) + (x² + y²)/2. -/
theorem squared_distance_ratio_expansion (x y : ℝ) (hx : 0 < x) (hy : 0 < y) :
    ((1 - x) ^ 2 + (1 - y) ^ 2) / 2 = 1 - (x + y) + (x ^ 2 + y ^ 2) / 2 := by
  ring

/-- For positive offsets x and y from the corner, the linear expression 1 − (x + y)/2 minus the squared distance ratio equals (x(1 − x) + y(1 − y))/2. -/
theorem gap_between_linear_expression_and_squared_distance_ratio (x y : ℝ) (hx : 0 < x) (hy : 0 < y) :
    1 - (x + y) / 2 - ((1 - x) ^ 2 + (1 - y) ^ 2) / 2 = (x * (1 - x) + y * (1 - y)) / 2 := by
  ring

end DistanceOfASolderJointFrom
